import Mathlib

/-!
# Blackbody radiation in a narrow wavelength band: dependence on temperature

A surface radiates as a blackbody of temperature T. A narrow band of fixed relative width is centred at the fixed wavelength λ, and the spectrum is taken as constant across it. The variable x = hc/(λkT) is the reduced photon energy at the band centre, where h is Planck's constant, c the speed of light and k Boltzmann's constant. By Planck's law, the power in the band is then proportional to 1/(exp x − 1), and its share of the total radiated power is proportional to x⁴/(exp x − 1). Since x is proportional to 1/T, the operation −x · d/dx is the derivative with respect to ln T. The local temperature exponent of the band power is d ln(band power)/d ln T.
-/

open Real

namespace BlackbodyRadiationInANarrowWavelength

/-- The local temperature exponent of the band power at fixed wavelength is x/(1 − exp(−x)). -/
theorem band_power_temperature_exponent (x : ℝ) (hx : 0 < x) (hne : exp x - 1 ≠ 0) (hne1 : 1 - exp (-x) ≠ 0) :
    (-x) * deriv (fun x ↦ log (1 / (exp x - 1))) x = x / (1 - exp (-x)) := by
  have hder : HasDerivAt (fun x ↦ log (1 / (exp x - 1))) _ x :=
    ((hasDerivAt_const _ 1).fun_div ((hasDerivAt_id' _).exp.sub_const 1) hne).log (by positivity)
  rw [hder.deriv]
  simp only [Real.exp_add, Real.exp_sub, Real.exp_neg]
  field_simp
  ring

/-- The derivative of the logarithm of the band's share with respect to ln x is 4 minus the local temperature exponent of the band power. -/
theorem band_share_log_derivative (x : ℝ) (hx : 0 < x) (hne : exp x - 1 ≠ 0) (hne1 : 1 - exp (-x) ≠ 0) :
    x * deriv (fun x ↦ log (x ^ 4 / (exp x - 1))) x = 4 - x / (1 - exp (-x)) := by
  have hder : HasDerivAt (fun x ↦ log (x ^ 4 / (exp x - 1))) _ x :=
    (((hasDerivAt_id' _).fun_pow 4).fun_div ((hasDerivAt_id' _).exp.sub_const 1) hne).log (by positivity)
  rw [hder.deriv]
  simp only [Real.exp_add, Real.exp_sub, Real.exp_neg]
  field_simp
  ring

/-- The derivative of the band power's local temperature exponent with respect to x is exp(−x) · (exp x − 1 − x)/(1 − exp(−x))². -/
theorem deriv_band_power_temperature_exponent (x : ℝ) (hx : 0 < x) (hne : 1 - exp (-x) ≠ 0) (hne1 : (1 - exp (-x)) ^ 2 ≠ 0) :
    deriv (fun x ↦ x / (1 - exp (-x))) x = exp (-x) * (exp x - 1 - x) / (1 - exp (-x)) ^ 2 := by
  have hder : HasDerivAt (fun x ↦ x / (1 - exp (-x))) _ x :=
    (hasDerivAt_id' _).fun_div ((hasDerivAt_id' _).fun_neg.exp.const_sub 1) hne
  rw [hder.deriv]
  simp only [Real.exp_add, Real.exp_sub, Real.exp_neg]
  field_simp

end BlackbodyRadiationInANarrowWavelength
